import Mathlib

/-!
# Error kernel for reading a nuclear charge from the electron density cusp

For nonrelativistic electrons bound by clamped point nuclei, in atomic units, Kato's cusp condition gives the nuclear charge at a point of nonzero density as Z = −y′(0⁺)/2, where y(r) is the logarithm of the density averaged over a sphere of radius r about that point. A parabola through readings at the radii hs, 2·hs and 3·hs, with hs > 0, gives an estimate Ẑ. For error-free readings, Ẑ − Z is the integral of K(t)·y‴(t) over the radius t from 0 to 3·hs, with the kernel

K(t) = [5(hs − t)₊² − 8(2·hs − t)₊² + 3(3·hs − t)₊²]/(8·hs),

where x₊ = max(x, 0). This formula is taken as given. K1 is the kernel's inner branch, valid for t ≤ hs, where all three terms contribute. The middle branch, valid for hs ≤ t ≤ 2·hs, keeps only the last two terms.
-/

open Real

namespace ErrorKernelForReadingANuclear

/-- The inner branch K1 of the error kernel simplifies to t/2. -/
theorem kernel_inner_branch_eq_half_radius (hs t K1 : ℝ) (hhs : 0 < hs) (ht : 0 < t)
    (eK1 : K1 = (5 * (hs - t) ^ 2 - 8 * (2 * hs - t) ^ 2 + 3 * (3 * hs - t) ^ 2) / (8 * hs)) :
    K1 = t / 2 := by
  subst eK1
  field_simp
  ring

/-- At the first sampling radius, t = hs, the middle branch of the error kernel equals hs/2. -/
theorem kernel_middle_branch_at_first_radius (hs : ℝ) (hhs : 0 < hs) :
    ((-8) * (2 * hs - hs) ^ 2 + 3 * (3 * hs - hs) ^ 2) / (8 * hs) = hs / 2 := by
  field_simp
  ring

/-- At the second sampling radius, t = 2·hs, the middle branch of the error kernel equals 3·hs/8. -/
theorem kernel_middle_branch_at_second_radius (hs : ℝ) (hhs : 0 < hs) :
    ((-8) * (2 * hs - 2 * hs) ^ 2 + 3 * (3 * hs - 2 * hs) ^ 2) / (8 * hs) = 3 * hs / 8 := by
  field_simp
  ring

end ErrorKernelForReadingANuclear
